import Mathlib

/-!
# Charge balance and end fields of a junction termination extension

A thin p-type extension with Q active acceptors per area lies on an n-type layer of donor density N, beside a p⁺ region. Premises: the extension is fully depleted, the potential is parabolic in depth, and no flux leaves through the surface.

v is the local depletion depth, x the lateral distance, and a = Q/N. p is the squared slope (dv/dx)² under the extension, with integration constant k; pout is the squared slope beyond it, where b is the number of positive interface charges per area divided by N. In the balance equations, d²v/dx² is written as half the v-derivative of the squared slope.

W and Em are the depletion depth and peak field of the plane junction at the same voltage. s is Q/(NW), l is the depletion depth at the extension's outer end divided by W, and sof is the value of s given by 3(1 + l)/(4(1 + l + l²)).
-/

open Real

namespace ChargeBalanceAndEndFieldsOf

/-- The squared slope p = 1 − 4a/(3v) + k/v⁴ of the depletion edge satisfies the column charge balance under the extension, d²(v³)/dx² = 6(v − a). -/
theorem squared_slope_satisfies_column_balance_under_extension (v a k p : ℝ) (hv : 0 < v) (ha : 0 < a) (hk : 0 < k)
    (ep : p = 1 - 4 * a / (3 * v) + k / v ^ 4) :
    6 * v * p + 3 * v ^ 2 * deriv (fun v ↦ 1 - 4 * a / (3 * v) + k / v ^ 4) v / 2 = 6 * (v - a) := by
  subst ep
  have hder : HasDerivAt (fun v ↦ 1 - 4 * a / (3 * v) + k / v ^ 4) _ v :=
    (((hasDerivAt_const _ (4 * a)).fun_div ((hasDerivAt_id' _).const_mul 3) (by positivity)).const_sub 1).fun_add ((hasDerivAt_const _ k).fun_div ((hasDerivAt_id' _).fun_pow 4) (by positivity))
  rw [hder.deriv]
  field_simp
  ring

/-- Beyond the extension, with positive interface charge at the surface, the squared slope pout = 1 + 4b/(3v) satisfies the column charge balance d²(v³)/dx² = 6(v + b). -/
theorem squared_slope_satisfies_column_balance_with_interface_charge (v b pout : ℝ) (hv : 0 < v) (hb : 0 < b) (epout : pout = 1 + 4 * b / (3 * v)) :
    6 * v * pout + 3 * v ^ 2 * deriv (fun v ↦ 1 + 4 * b / (3 * v)) v / 2 = 6 * (v + b) := by
  subst epout
  have hder : HasDerivAt (fun v ↦ 1 + 4 * b / (3 * v)) _ v :=
    ((hasDerivAt_const _ (4 * b)).fun_div ((hasDerivAt_id' _).const_mul 3) (by positivity)).const_add 1
  rw [hder.deriv]
  field_simp
  ring

/-- With k = (4/3)·s·l³·W⁴, the formula for the squared slope of the depletion edge under the extension gives 1 at the outer end. -/
theorem squared_slope_eq_one_at_outer_end (s l : ℝ) (hs : 0 < s) (hl : 0 < l) :
    1 - 4 * s / (3 * l) + 4 * s * l ^ 3 / (3 * l ^ 4) = 1 := by
  field_simp
  ring

/-- At the dose s = sof, the squared lateral surface field at the main junction, Em²·(1 − 4s(1 − l³)/3), equals that at the outer end, Em²·l². -/
theorem squared_end_fields_equal_at_dose_sof (l sof : ℝ) (hl : 0 < l) (esof : sof = 3 * (1 + l) / (4 * (1 + l + l ^ 2))) :
    1 - 4 * sof * (1 - l ^ 3) / 3 = l ^ 2 := by
  subst esof
  field_simp
  ring

end ChargeBalanceAndEndFieldsOf
